import Mathlib

/-!
# Film thickness, fringe order and critical angle from Kiessig fringes

X-rays of wavelength ss strike a flat, homogeneous, non-absorbing film of thickness t1 on a substrate at a small grazing angle α, above both critical angles. The film's critical angle is cc; angles are in radians. The reflectivity touches its lower envelope at angles satisfying α² = cc² + (m·ss/(2·t1))², where the order m is an integer or a half-integer. The theorems take this relation as a premise. Three such contacts A, B and C, successively nn fringes apart, have orders mm − nn, mm and mm + nn. The symbols ysA, ysB and ysC denote the squares of their grazing angles. The quantities t1, mm, nn, ss and cc are treated as positive real numbers.
-/

open Real

namespace FilmThicknessFringeOrderAndCritical

/-- The squared grazing angles of the two outer contacts differ by ysC − ysA = nn·mm·ss²/t1². -/
theorem difference_of_outer_squared_angles (t1 mm nn ss cc ysA ysC : ℝ) (ht1 : 0 < t1) (hmm : 0 < mm) (hnn : 0 < nn) (hss : 0 < ss)
    (hcc : 0 < cc) (eysA : ysA = cc ^ 2 + ((mm - nn) * ss / (2 * t1)) ^ 2)
    (eysC : ysC = cc ^ 2 + ((mm + nn) * ss / (2 * t1)) ^ 2) :
    ysC - ysA = nn * mm * ss ^ 2 / t1 ^ 2 := by
  subst eysC eysA
  ring

/-- The second difference ysC − 2·ysB + ysA of the squared contact angles equals nn²·ss²/(2·t1²), independent of the middle order and the critical angle. -/
theorem second_difference_of_squared_angles (t1 mm nn ss cc ysA ysB ysC : ℝ) (ht1 : 0 < t1) (hmm : 0 < mm) (hnn : 0 < nn)
    (hss : 0 < ss) (hcc : 0 < cc) (eysA : ysA = cc ^ 2 + ((mm - nn) * ss / (2 * t1)) ^ 2)
    (eysB : ysB = cc ^ 2 + (mm * ss / (2 * t1)) ^ 2)
    (eysC : ysC = cc ^ 2 + ((mm + nn) * ss / (2 * t1)) ^ 2) :
    ysC - 2 * ysB + ysA = nn ^ 2 * ss ^ 2 / (2 * t1 ^ 2) := by
  subst eysC eysB eysA
  ring

/-- The order mm of the middle contact equals nn·(ysC − ysA) divided by twice the second difference of the squared contact angles, which is assumed nonzero. -/
theorem middle_order_from_three_contacts (t1 mm nn ss cc ysA ysB ysC : ℝ) (ht1 : 0 < t1) (hmm : 0 < mm) (hnn : 0 < nn)
    (hss : 0 < ss) (hcc : 0 < cc) (hne : 2 * (ysC - 2 * ysB + ysA) ≠ 0)
    (eysA : ysA = cc ^ 2 + ((mm - nn) * ss / (2 * t1)) ^ 2)
    (eysB : ysB = cc ^ 2 + (mm * ss / (2 * t1)) ^ 2)
    (eysC : ysC = cc ^ 2 + ((mm + nn) * ss / (2 * t1)) ^ 2) :
    nn * (ysC - ysA) / (2 * (ysC - 2 * ysB + ysA)) = mm := by
  subst eysC eysB eysA
  grind

/-- The film's squared critical angle follows from the orders and squared angles of the two outer contacts as cc² = ((mm + nn)²·ysA − (mm − nn)²·ysC)/(4·nn·mm). -/
theorem squared_critical_angle_from_outer_contacts (t1 mm nn ss cc ysA ysC : ℝ) (ht1 : 0 < t1) (hmm : 0 < mm) (hnn : 0 < nn) (hss : 0 < ss)
    (hcc : 0 < cc) (eysA : ysA = cc ^ 2 + ((mm - nn) * ss / (2 * t1)) ^ 2)
    (eysC : ysC = cc ^ 2 + ((mm + nn) * ss / (2 * t1)) ^ 2) :
    ((mm + nn) ^ 2 * ysA - (mm - nn) ^ 2 * ysC) / (4 * nn * mm) = cc ^ 2 := by
  subst eysC eysA
  field_simp
  ring

end FilmThicknessFringeOrderAndCritical
